import Mathlib

/-!
# One-loop flow of the Potts φ³ theory with a bare coupling away from its fixed point

The q-state Potts φ³ theory in 6 − eps dimensions (eps > 0) is renormalized by integrating out momentum shells; l is the logarithm of the rescaling factor. The dimensionless coupling u is proportional to the square of the cubic coupling g, and r is the quadratic coefficient in units of the cutoff squared.

The one-loop results are premises. The anomalous dimension is etau = (q − 2)u/6. Rescaling contributes (eps − 3·etau)/2 to d(ln g)/dl, and the triangle diagram contributes (q − 3)u. Further, dr/dl = (2 − etau)r − (q − 2)u/(2(1 + r)²); massrate is its derivative with respect to r at r = 0.

The symbol flow stands for du/dl, us for the nonzero fixed-point coupling, w for the ratio u/us at scale l, and w0 > 0 for the bare value of that ratio.
-/

open Real

namespace OneLoopFlowOfThePotts

/-- With etau = (q − 2)u/6, the rescaling and triangle contributions to du/dl, u(eps − 3·etau + 2(q − 3)u), sum to eps·u − (10 − 3q)u²/2. -/
theorem coupling_flow_from_rescaling_and_triangle (q eps u etau flow : ℝ) (hq : 0 < q) (heps : 0 < eps) (hu : 0 < u)
    (eetau : etau = (q - 2) * u / 6) (eflow : flow = eps * u - (10 - 3 * q) * u ^ 2 / 2) :
    u * (eps - 3 * etau + 2 * (q - 3) * u) = flow := by
  subst eflow eetau
  ring

/-- The derivative of the one-loop dr/dl with respect to r at r = 0 is 2 + 5(q − 2)u/6. -/
theorem linearized_mass_flow_rate (q u massrate : ℝ) (hq : 0 < q) (hu : 0 < u) (hne : 2 * (1 + 0) ^ 2 ≠ 0)
    (emassrate : massrate = deriv (fun r ↦ (2 - (q - 2) * u / 6) * r - (q - 2) * u / (2 * (1 + r) ^ 2)) 0) :
    massrate = 2 + 5 * (q - 2) * u / 6 := by
  subst emassrate
  have hder : HasDerivAt (fun r ↦ (2 - (q - 2) * u / 6) * r - (q - 2) * u / (2 * (1 + r) ^ 2)) _ 0 :=
    ((hasDerivAt_id' _).const_mul (2 - (q - 2) * u / 6)).fun_sub ((hasDerivAt_const _ ((q - 2) * u)).fun_div ((((hasDerivAt_id' _).const_add 1).fun_pow 2).const_mul 2) (by positivity))
  rw [hder.deriv]
  ring

/-- For q ≠ 10/3, the one-loop flow eps·u − (10 − 3q)u²/2 vanishes when u equals us = 2·eps/(10 − 3q). -/
theorem coupling_flow_vanishes_at_fixed_point (q eps us : ℝ) (hq : 0 < q) (heps : 0 < eps) (hne : 10 - 3 * q ≠ 0)
    (eus : us = 2 * eps / (10 - 3 * q)) :
    1 + (eps * us - (10 - 3 * q) * us ^ 2 / 2) = 1 := by
  subst eus
  field_simp
  ring

/-- For q ≠ 10/3, the anomalous dimension (q − 2)us/6 at the fixed point equals (q − 2)·eps/(3(10 − 3q)). -/
theorem anomalous_dimension_at_fixed_point (q eps us : ℝ) (hq : 0 < q) (heps : 0 < eps) (hne : 10 - 3 * q ≠ 0)
    (hne1 : 3 * (10 - 3 * q) ≠ 0) (eus : us = 2 * eps / (10 - 3 * q)) :
    (q - 2) * us / 6 = (q - 2) * eps / (3 * (10 - 3 * q)) := by
  subst eus
  field_simp
  ring

/-- For l > 0, the coupling ratio w = w0·exp(eps·l)/(1 + w0(exp(eps·l) − 1)) satisfies dw/dl = eps·w(1 − w). -/
theorem running_coupling_ratio_solves_logistic_flow (eps w0 l w : ℝ) (heps : 0 < eps) (hw0 : 0 < w0) (hl : 0 < l)
    (hne : 1 + w0 * (exp (eps * l) - 1) ≠ 0)
    (ew : w = w0 * exp (eps * l) / (1 + w0 * (exp (eps * l) - 1))) :
    deriv (fun l ↦ w0 * exp (eps * l) / (1 + w0 * (exp (eps * l) - 1))) l = eps * w * (1 - w) := by
  subst ew
  have hder : HasDerivAt (fun l ↦ w0 * exp (eps * l) / (1 + w0 * (exp (eps * l) - 1))) _ l :=
    (((hasDerivAt_id' _).const_mul eps).exp.const_mul w0).fun_div (((((hasDerivAt_id' _).const_mul eps).exp.sub_const 1).const_mul w0).const_add 1) hne
  rw [hder.deriv]
  field_simp

/-- At l = 0, the coupling ratio w0·exp(eps·l)/(1 + w0(exp(eps·l) − 1)) equals its bare value w0. -/
theorem running_coupling_ratio_starts_at_bare_value (eps w0 : ℝ) (heps : 0 < eps) (hw0 : 0 < w0) (hne : 1 + w0 * (exp (eps * 0) - 1) ≠ 0) :
    w0 * exp (eps * 0) / (1 + w0 * (exp (eps * 0) - 1)) = w0 := by
  norm_num

end OneLoopFlowOfThePotts
